import Mathlib

/-!
# Saddle search for adatom exchange on Al(100): rotation factor and sensitivities of barrier and stiffness

A gentlest-ascent saddle search carries a position and a unit vector v. An iteration of step size ds replaces v by v − ds(I−vvᵀ)Hv, normalised. The Hessian H has eigenvalues l1, l2; ph is the angle of v from the eigenvector of l1.

Adatom exchange on Al(100) is modelled in two coordinates s, u, all others frozen, by the assumed energy V = Ef(1−s²/bs²)² + (Kf/2)(u−gf·s)². Here Ef is the barrier, Kf the stiffness, gf the valley's slope, and bs half the separation of the minima along s. At the saddle, H has eigenvalues −As < 0 and Bs > 0; t is the angle from the s axis to the unstable direction. Matching Hessians gives the relations taken as hypotheses: Kf = Bs·cos²t − As·sin²t, gf = (As+Bs)·sin(t)·cos(t)/Kf and Ef = bs²·As·Bs/(4Kf).
-/

open Real

namespace SaddleSearchForAdatomExchangeOn

/-- The map ph ↦ ph − arctan(ds·(l2 − l1)·sin ph·cos ph), which gives the angle of v after one iteration at fixed position, has derivative 1 − ds·(l2 − l1) at ph = 0. -/
theorem rotation_factor_per_iteration (l1 l2 ds : ℝ) (hds : 0 < ds) :
    deriv (fun ph ↦ ph - arctan (ds * (l2 - l1) * sin ph * cos ph)) 0 = 1 - ds * (l2 - l1) := by
  have hder : HasDerivAt (fun ph ↦ ph - arctan (ds * (l2 - l1) * sin ph * cos ph)) _ 0 :=
    (hasDerivAt_id' _).fun_sub (((hasDerivAt_id' _).sin.const_mul (ds * (l2 - l1))).fun_mul (hasDerivAt_id' _).cos).arctan
  rw [hder.deriv]
  norm_num

/-- At fixed Bs, t and bs, the derivative of the barrier with respect to As, the magnitude of the negative saddle curvature, divided by the barrier, equals Bs·cos²t/(As·Kf). -/
theorem barrier_log_derivative_wrt_unstable_curvature_magnitude (bs As Bs t Kf Ef : ℝ) (hbs : 0 < bs) (hAs : 0 < As) (hBs : 0 < Bs) (ht : 0 < t)
    (hne : 4 * Kf ≠ 0) (hne1 : Ef ≠ 0) (hne2 : 4 * (Bs * (cos t) ^ 2 - As * (sin t) ^ 2) ≠ 0)
    (hne3 : As * Kf ≠ 0) (eKf : Kf = Bs * (cos t) ^ 2 - As * (sin t) ^ 2)
    (eEf : Ef = bs ^ 2 * As * Bs / (4 * Kf)) :
    deriv (fun As ↦ bs ^ 2 * As * Bs / (4 * (Bs * (cos t) ^ 2 - As * (sin t) ^ 2))) As / Ef = Bs * (cos t) ^ 2 / (As * Kf) := by
  subst eEf eKf
  have hder : HasDerivAt (fun As ↦ bs ^ 2 * As * Bs / (4 * (Bs * (cos t) ^ 2 - As * (sin t) ^ 2))) _ As :=
    (((hasDerivAt_id' _).const_mul (bs ^ 2)).mul_const Bs).fun_div ((((hasDerivAt_id' _).mul_const ((sin t) ^ 2)).const_sub (Bs * (cos t) ^ 2)).const_mul 4) hne2
  rw [hder.deriv]
  field_simp
  ring

/-- At fixed As, t and bs, the derivative of the barrier with respect to the positive saddle curvature Bs, divided by the barrier, equals −As·sin²t/(Bs·Kf). -/
theorem barrier_log_derivative_wrt_stable_curvature (bs As Bs t Kf Ef : ℝ) (hbs : 0 < bs) (hAs : 0 < As) (hBs : 0 < Bs) (ht : 0 < t)
    (hne : 4 * Kf ≠ 0) (hne1 : Ef ≠ 0) (hne2 : 4 * (Bs * (cos t) ^ 2 - As * (sin t) ^ 2) ≠ 0)
    (hne3 : Bs * Kf ≠ 0) (eKf : Kf = Bs * (cos t) ^ 2 - As * (sin t) ^ 2)
    (eEf : Ef = bs ^ 2 * As * Bs / (4 * Kf)) :
    deriv (fun Bs ↦ bs ^ 2 * As * Bs / (4 * (Bs * (cos t) ^ 2 - As * (sin t) ^ 2))) Bs / Ef = (-As) * (sin t) ^ 2 / (Bs * Kf) := by
  subst eEf eKf
  have hder : HasDerivAt (fun Bs ↦ bs ^ 2 * As * Bs / (4 * (Bs * (cos t) ^ 2 - As * (sin t) ^ 2))) _ Bs :=
    ((hasDerivAt_id' _).const_mul (bs ^ 2 * As)).fun_div ((((hasDerivAt_id' _).mul_const ((cos t) ^ 2)).sub_const (As * (sin t) ^ 2)).const_mul 4) hne2
  rw [hder.deriv]
  field_simp
  ring

/-- At fixed As, Bs and bs, the derivative of the barrier with respect to the angle t of the unstable direction, divided by the barrier, equals twice the slope gf. -/
theorem barrier_log_derivative_wrt_angle (bs As Bs t Kf Ef gf : ℝ) (hbs : 0 < bs) (hAs : 0 < As) (hBs : 0 < Bs) (ht : 0 < t)
    (hne : 4 * Kf ≠ 0) (hne1 : Kf ≠ 0) (hne2 : Ef ≠ 0)
    (hne3 : 4 * (Bs * (cos t) ^ 2 - As * (sin t) ^ 2) ≠ 0)
    (eKf : Kf = Bs * (cos t) ^ 2 - As * (sin t) ^ 2) (eEf : Ef = bs ^ 2 * As * Bs / (4 * Kf))
    (egf : gf = (As + Bs) * sin t * cos t / Kf) :
    deriv (fun t ↦ bs ^ 2 * As * Bs / (4 * (Bs * (cos t) ^ 2 - As * (sin t) ^ 2))) t / Ef = 2 * gf := by
  subst egf eEf eKf
  have hder : HasDerivAt (fun t ↦ bs ^ 2 * As * Bs / (4 * (Bs * (cos t) ^ 2 - As * (sin t) ^ 2))) _ t :=
    (hasDerivAt_const _ (bs ^ 2 * As * Bs)).fun_div (((((hasDerivAt_id' _).cos.fun_pow 2).const_mul Bs).fun_sub (((hasDerivAt_id' _).sin.fun_pow 2).const_mul As)).const_mul 4) hne3
  rw [hder.deriv]
  field_simp
  ring

/-- At fixed As and Bs, the derivative of the stiffness with respect to the angle t of the unstable direction equals −2·gf·Kf. -/
theorem stiffness_derivative_wrt_angle (As Bs t Kf gf : ℝ) (hAs : 0 < As) (hBs : 0 < Bs) (ht : 0 < t) (hne : Kf ≠ 0)
    (eKf : Kf = Bs * (cos t) ^ 2 - As * (sin t) ^ 2)
    (egf : gf = (As + Bs) * sin t * cos t / Kf) :
    deriv (fun t ↦ Bs * (cos t) ^ 2 - As * (sin t) ^ 2) t = (-2) * gf * Kf := by
  subst egf eKf
  have hder : HasDerivAt (fun t ↦ Bs * (cos t) ^ 2 - As * (sin t) ^ 2) _ t :=
    (((hasDerivAt_id' _).cos.fun_pow 2).const_mul Bs).fun_sub (((hasDerivAt_id' _).sin.fun_pow 2).const_mul As)
  rw [hder.deriv]
  grind

end SaddleSearchForAdatomExchangeOn
